# For nonzero hopping, the singlet ground energy of the Hubbard dimer has slope in $U$ equal to its ionic weight

Take two sites, two electrons and no repulsion. In the basis (covalent singlet, even ionic singlet), hopping $t\neq0$ gives a matrix with zero diagonal and off-diagonal entries $-2t$. Its lowest energy is $-2|t|$, with normalised vector $(1,\operatorname{sgn}t)/\sqrt2$, so the ionic weight is $1/2$. A small repulsion $U$ acts only on the ionic component and shifts the energy by $U/2$ to first order. The slope of the energy is the ionic weight, and for $t\ne0$ this persists at every real $U$.

```lean
import Mathlib

open Complex Matrix

namespace HubbardDimerDoubleOccupancy

noncomputable section
```

## The two-state model and its ground vectors

The Hamiltonian is

$$H=\begin{pmatrix}0&-2t\\-2t&U\end{pmatrix},\qquad t,U\in\mathbb R .$$

Since $U$ multiplies the number of doubly occupied sites, the ionic weight is the double occupancy summed over both sites. The matrix is the starting point: its reduction from the fermionic Hamiltonian is assumed, and other spin and parity sectors are not considered.

```lean
/-- The singlet Hamiltonian of the symmetric Hubbard dimer with hopping `t` and repulsion `U`,
in the basis (covalent singlet, even ionic singlet). -/
def hamiltonian (t U : ℝ) : Matrix (Fin 2) (Fin 2) ℂ :=
  !![0, -2 * (t : ℂ); -2 * (t : ℂ), (U : ℂ)]
```

For a complex vector $v=(v_0,v_1)$, the energy is

$$\langle v|H|v\rangle=U|v_1|^2-4t\,\mathrm{Re}(\bar v_0v_1).$$

It is real because $H$ is Hermitian, so the `.re` in the code only changes the type.

```lean
/-- The energy expectation value `⟨v|H|v⟩` of a state vector `v`. -/
def energy (t U : ℝ) (v : Fin 2 → ℂ) : ℝ :=
  (star v ⬝ᵥ (hamiltonian t U *ᵥ v)).re
```

A ground vector is defined variationally, with `normSq` standing for $|\cdot|^2$. The definition leaves the phase free and mentions neither an eigenvalue nor a weight.

```lean
/-- A ground vector is a normalised vector whose energy is minimal among all normalised
vectors. -/
structure IsGroundVector (t U : ℝ) (v : Fin 2 → ℂ) : Prop where
  normalised : normSq (v 0) + normSq (v 1) = 1
  minimal : ∀ w : Fin 2 → ℂ, normSq (w 0) + normSq (w 1) = 1 → energy t U v ≤ energy t U w
```

Three closed formulas are to be connected with it. The first is the gap between the two levels,

$$W=\sqrt{U^2+16t^2}.$$

```lean
/-- The square root `√(U² + 16 t²)`. -/
def splitting (t U : ℝ) : ℝ := √(U ^ 2 + 16 * t ^ 2)
```

The second is the candidate ground energy, $E_0=(U-W)/2$.

```lean
/-- The closed formula `E0(U) = (U - √(U² + 16 t²)) / 2`. -/
def groundEnergy (t U : ℝ) : ℝ := (U - splitting t U) / 2
```

The third is the candidate ionic weight, $D=(1-U/W)/2$.

```lean
/-- The closed formula `D(U) = (1 - U / √(U² + 16 t²)) / 2`, meant for `t` and `U` not both
zero. -/
def doubleOccupancy (t U : ℝ) : ℝ := (1 - U / splitting t U) / 2
```

The candidate ground vector is $(2t,-E_0)/\sqrt{E_0^2+4t^2}$.

```lean
/-- The vector proportional to `(2t, -E0)`, divided by its length; meant for `t ≠ 0`. -/
def groundVector (t U : ℝ) : Fin 2 → ℂ :=
  ![((2 * t / √(groundEnergy t U ^ 2 + 4 * t ^ 2) : ℝ) : ℂ),
    ((-groundEnergy t U / √(groundEnergy t U ^ 2 + 4 * t ^ 2) : ℝ) : ℂ)]
```

## A square that bounds the energy

By definition $W^2=U^2+16t^2$, and $W>0$ when $t\neq0$.

```lean
lemma splitting_sq (t U : ℝ) : splitting t U ^ 2 = U ^ 2 + 16 * t ^ 2 :=
  Real.sq_sqrt (by positivity)

lemma splitting_pos {t : ℝ} (ht : t ≠ 0) (U : ℝ) : 0 < splitting t U :=
  Real.sqrt_pos.mpr (by positivity)
```

Substituting $W=U-2E_0$ gives $U^2-4UE_0+4E_0^2=U^2+16t^2$, hence $E_0^2=UE_0+4t^2$.

```lean
/-- The energy `E0` solves the secular equation `E² = U E + 4 t²`. -/
theorem secular_equation (t U : ℝ) :
    groundEnergy t U ^ 2 = U * groundEnergy t U + 4 * t ^ 2 := by
  unfold groundEnergy
  linear_combination (1 / 4) * splitting_sq t U
```

For $t\neq0$ we have $W>|U|\ge U$, so $E_0<0$.

```lean
lemma groundEnergy_neg {t : ℝ} (ht : t ≠ 0) (U : ℝ) : groundEnergy t U < 0 := by
  have ht2 : 0 < t ^ 2 := by positivity
  have h : U < splitting t U := by
    unfold splitting
    exact Real.lt_sqrt_of_sq_lt (by linarith)
  unfold groundEnergy
  linarith
```

Now multiply the energy, measured from $E_0$, by $-E_0$:

$$\begin{aligned}
-E_0\big(\langle v|H|v\rangle-E_0\langle v|v\rangle\big)
&=E_0^2|v_0|^2+4tE_0\,\mathrm{Re}(\bar v_0v_1)+(E_0^2-UE_0)|v_1|^2\\
&=|E_0v_0+2tv_1|^2 .
\end{aligned}$$

The last step replaces $E_0^2-UE_0$ by $4t^2$. In Lean, `linear_combination` makes the same replacement after expansion into real and imaginary parts.

```lean
/-- Completing the square: `-E0 (⟨v|H|v⟩ - E0 ⟨v|v⟩) = |E0 v₀ + 2t v₁|²` for every vector. -/
theorem energy_complete_square (t U : ℝ) (v : Fin 2 → ℂ) :
    -groundEnergy t U * (energy t U v - groundEnergy t U * (normSq (v 0) + normSq (v 1))) =
      normSq ((groundEnergy t U : ℂ) * v 0 + ((2 * t : ℝ) : ℂ) * v 1) := by
  have he : energy t U v = U * ((v 1).re ^ 2 + (v 1).im ^ 2)
      - 4 * t * ((v 0).re * (v 1).re + (v 0).im * (v 1).im) := by
    simp [energy, hamiltonian, Matrix.mulVec, dotProduct, Fin.sum_univ_two]
    ring
  rw [he]
  simp only [normSq_apply, add_re, add_im, mul_re, mul_im, ofReal_re, ofReal_im]
  linear_combination ((v 1).re ^ 2 + (v 1).im ^ 2) * secular_equation t U
```

Since $-E_0>0$, every normalised vector has energy at least $E_0$. The candidate vector makes the square vanish, because $E_0\cdot2t+2t\cdot(-E_0)=0$, so it attains the bound.

```lean
/-- For `t ≠ 0` the vector `groundVector` is a ground vector, and its energy is `E0`. -/
theorem groundVector_witness {t : ℝ} (ht : t ≠ 0) (U : ℝ) :
    IsGroundVector t U (groundVector t U) ∧
      energy t U (groundVector t U) = groundEnergy t U := by
  have ht2 : 0 < t ^ 2 := by positivity
  have hE := groundEnergy_neg ht U
  have hpos : 0 < groundEnergy t U ^ 2 + 4 * t ^ 2 := by
    linarith [sq_nonneg (groundEnergy t U)]
  have hn : normSq (groundVector t U 0) + normSq (groundVector t U 1) = 1 := by
    have hN := Real.sq_sqrt hpos.le
    simp only [groundVector, Matrix.cons_val_zero, Matrix.cons_val_one, normSq_ofReal]
    generalize √(groundEnergy t U ^ 2 + 4 * t ^ 2) = N at hN ⊢
    calc 2 * t / N * (2 * t / N) + -groundEnergy t U / N * (-groundEnergy t U / N)
        = (groundEnergy t U ^ 2 + 4 * t ^ 2) / N ^ 2 := by ring
      _ = 1 := by rw [hN, div_self hpos.ne']
  have hr : (groundEnergy t U : ℂ) * groundVector t U 0
      + ((2 * t : ℝ) : ℂ) * groundVector t U 1 = 0 := by
    simp only [groundVector, Matrix.cons_val_zero, Matrix.cons_val_one]
    generalize √(groundEnergy t U ^ 2 + 4 * t ^ 2) = N
    push_cast
    ring
  -- the square vanishes, so the energy is exactly `E0`
  have he : energy t U (groundVector t U) = groundEnergy t U := by
    have hs := energy_complete_square t U (groundVector t U)
    rw [hr, hn, normSq_zero, mul_one] at hs
    exact sub_eq_zero.mp ((mul_eq_zero.mp hs).resolve_left (neg_ne_zero.mpr hE.ne))
  refine ⟨⟨hn, fun w hw => ?_⟩, he⟩
  -- for any other normalised vector the square is nonnegative
  have hs := energy_complete_square t U w
  rw [hw, mul_one] at hs
  have h0 : 0 ≤ -groundEnergy t U * (energy t U w - groundEnergy t U) := by
    rw [hs]
    exact normSq_nonneg _
  have h1 : 0 ≤ energy t U w - groundEnergy t U :=
    (mul_nonneg_iff_of_pos_left (neg_pos.mpr hE)).mp h0
  rw [he]
  linarith
```

Any two ground vectors have equal energy, since each is minimal against the other. That energy is therefore $E_0$.

```lean
/-- For `t ≠ 0` every ground vector has energy `E0`. -/
theorem energy_of_isGroundVector {t U : ℝ} (ht : t ≠ 0) {v : Fin 2 → ℂ}
    (hv : IsGroundVector t U v) : energy t U v = groundEnergy t U := by
  obtain ⟨hg, he⟩ := groundVector_witness ht U
  rw [← he]
  exact le_antisymm (hv.minimal _ hg.normalised) (hg.minimal _ hv.normalised)
```

## The ionic weight

For any ground vector the square must vanish, so $E_0v_0=-2tv_1$. Taking squared moduli and using $|v_0|^2=1-|v_1|^2$,

$$E_0^2=(E_0^2+4t^2)|v_1|^2=E_0(2E_0-U)|v_1|^2=-E_0W|v_1|^2 .$$

Dividing by $E_0\neq0$ gives $|v_1|^2=-E_0/W=(W-U)/(2W)=D$. The steps `h2` and `h3` carry out this division.

```lean
/-- For `t ≠ 0` the squared ionic component of every ground vector is `D(U)`. -/
theorem ionic_weight {t U : ℝ} (ht : t ≠ 0) {v : Fin 2 → ℂ}
    (hv : IsGroundVector t U v) : normSq (v 1) = doubleOccupancy t U := by
  have hn := hv.normalised
  have hs := energy_complete_square t U v
  rw [hn, energy_of_isGroundVector ht hv, mul_one, sub_self, mul_zero] at hs
  -- the amplitudes obey `E0 v₀ = -2t v₁`
  have h0 := eq_neg_of_add_eq_zero_left (normSq_eq_zero.mp hs.symm)
  have h1 := congrArg (fun z : ℂ => normSq z) h0
  simp only [normSq_neg, normSq_mul, normSq_ofReal] at h1
  have hW : splitting t U = U - 2 * groundEnergy t U := by
    unfold groundEnergy
    ring
  have h2 : splitting t U * normSq (v 1) = -groundEnergy t U := by
    apply mul_left_cancel₀ (groundEnergy_neg ht U).ne
    linear_combination groundEnergy t U * normSq (v 1) * hW + h1
      - groundEnergy t U ^ 2 * hn - normSq (v 1) * secular_equation t U
  have h3 : U / splitting t U = 1 - 2 * normSq (v 1) := by
    rw [div_eq_iff (splitting_pos ht U).ne']
    linear_combination 2 * h2 - hW
  unfold doubleOccupancy
  rw [h3]
  ring
```

## The slope of the energy

Because $dW/dU=2U/(2W)=U/W$, we get $dE_0/dU=(1-U/W)/2=D$. `HasDerivAt` states that the derivative exists and has this value.

```lean
/-- For `t ≠ 0` the derivative of `E0` with respect to `U` is `D(U)`. -/
theorem hasDerivAt_groundEnergy {t : ℝ} (ht : t ≠ 0) (U : ℝ) :
    HasDerivAt (fun u => groundEnergy t u) (doubleOccupancy t U) U := by
  have hne : U ^ 2 + 16 * t ^ 2 ≠ 0 := by positivity
  have h : HasDerivAt (fun u => splitting t u) (U / splitting t U) U := by
    have hp : HasDerivAt (fun u : ℝ => u ^ 2 + 16 * t ^ 2) (2 * U) U := by
      simpa using (hasDerivAt_pow 2 U).add_const (16 * t ^ 2)
    have h' := hp.sqrt hne
    rw [mul_div_mul_left _ _ two_ne_zero] at h'
    unfold splitting
    exact h'
  unfold groundEnergy doubleOccupancy
  exact ((hasDerivAt_id' U).fun_sub h).div_const 2
```

Combining the last two results gives the Hellmann–Feynman relation for this one-parameter $2\times2$ family, by comparing closed forms and not by the general argument for parameter-dependent Hamiltonians. For this two-site model, it lets a finite difference of computed energies be checked against the double occupancy of the computed state.

```lean
/-- Hellmann-Feynman theorem for the dimer: for `t ≠ 0` the derivative of the ground energy with
respect to `U` is the squared ionic component of any ground vector. -/
theorem hellmann_feynman {t U : ℝ} (ht : t ≠ 0) {v : Fin 2 → ℂ}
    (hv : IsGroundVector t U v) :
    HasDerivAt (fun u => groundEnergy t u) (normSq (v 1)) U := by
  rw [ionic_weight ht hv]
  exact hasDerivAt_groundEnergy ht U
```

## Repulsion suppresses double occupancy

Let $a<b$, and write $W_a,W_b$ for $W$ at $U=a,b$. Expanding and inserting the squares,

$$(bW_a-aW_b)(W_a+W_b)=(b-a)(16t^2-ab+W_aW_b).$$

Since $|a|\le W_a$ and $|b|\le W_b$, we have $ab\le W_aW_b$, so the right side is positive. Hence $a/W_a<b/W_b$, and $D(a)>D(b)$.

```lean
/-- For `t ≠ 0` the double occupancy `D(U)` is strictly decreasing on the whole real line. -/
theorem doubleOccupancy_strictAnti {t : ℝ} (ht : t ≠ 0) :
    StrictAnti (doubleOccupancy t) := by
  intro a b hab
  have ht2 : 0 < t ^ 2 := by positivity
  have ha := splitting_pos ht a
  have hb := splitting_pos ht b
  have habs : ∀ u, |u| ≤ splitting t u := fun u =>
    Real.abs_le_sqrt (by linarith)
  have hprod : a * b ≤ splitting t a * splitting t b :=
    calc a * b ≤ |a * b| := le_abs_self _
      _ = |a| * |b| := abs_mul a b
      _ ≤ splitting t a * splitting t b :=
        mul_le_mul (habs a) (habs b) (abs_nonneg b) ha.le
  -- multiply the difference of the cross products by the sum of the roots
  have hkey : (b * splitting t a - a * splitting t b) * (splitting t a + splitting t b)
      = (b - a) * (16 * t ^ 2 - a * b + splitting t a * splitting t b) := by
    linear_combination b * splitting_sq t a - a * splitting_sq t b
  have hpos : 0 < (b * splitting t a - a * splitting t b)
      * (splitting t a + splitting t b) := by
    rw [hkey]
    exact mul_pos (by linarith) (by linarith)
  have hcross : 0 < b * splitting t a - a * splitting t b :=
    (mul_pos_iff_of_pos_right (add_pos ha hb)).mp hpos
  have hlt : a / splitting t a < b / splitting t b := by
    rw [div_lt_div_iff₀ ha hb]
    linarith
  unfold doubleOccupancy
  linarith
```

At $U=0$ the formula returns the weight $1/2$ of the opening case.

```lean
/-- Without interaction (`U = 0`) and with `t ≠ 0`, every ground vector has ionic weight
`1/2`. -/
theorem ionic_weight_noninteracting {t : ℝ} (ht : t ≠ 0) {v : Fin 2 → ℂ}
    (hv : IsGroundVector t 0 v) : normSq (v 1) = 1 / 2 := by
  rw [ionic_weight ht hv]
  simp [doubleOccupancy]
```

As $W$ is even in $U$, $D(U)+D(-U)=1$: reversing the interaction exchanges covalent and ionic weights.

```lean
/-- For `t ≠ 0` the ionic weights of ground vectors at `U` and at `-U` add up to one. -/
theorem ionic_weight_add_reversed {t U : ℝ} (ht : t ≠ 0) {v w : Fin 2 → ℂ}
    (hv : IsGroundVector t U v) (hw : IsGroundVector t (-U) w) :
    normSq (v 1) + normSq (w 1) = 1 := by
  have h : splitting t (-U) = splitting t U := by simp [splitting]
  rw [ionic_weight ht hv, ionic_weight ht hw]
  unfold doubleOccupancy
  rw [h]
  ring

end

end HubbardDimerDoubleOccupancy
```

```lean
#print axioms HubbardDimerDoubleOccupancy.hellmann_feynman
#print axioms HubbardDimerDoubleOccupancy.doubleOccupancy_strictAnti
#print axioms HubbardDimerDoubleOccupancy.ionic_weight_noninteracting
#print axioms HubbardDimerDoubleOccupancy.ionic_weight_add_reversed
```

```
'HubbardDimerDoubleOccupancy.hellmann_feynman' depends on axioms: [propext, Classical.choice, Quot.sound]
'HubbardDimerDoubleOccupancy.doubleOccupancy_strictAnti' depends on axioms: [propext, Classical.choice, Quot.sound]
'HubbardDimerDoubleOccupancy.ionic_weight_noninteracting' depends on axioms: [propext, Classical.choice, Quot.sound]
'HubbardDimerDoubleOccupancy.ionic_weight_add_reversed' depends on axioms: [propext, Classical.choice, Quot.sound]
```

## Zero hopping

Let $t=0$. Then $E_0(U)=(U-|U|)/2=\min(U,0)$, which has a kink at $U=0$ and no derivative there. At that point $H=0$, so every normalised vector is a ground vector and the ionic weight can be anything from $0$ to $1$. Strict decrease fails too, since $D=0$ for all $U>0$.
